import Mathlib

/-!
# Reversible trapping of acid by immobile sites

Acid in a film at constant temperature binds reversibly to immobile sites of uniform number density n, each holding at most one acid. Acid is neither created nor consumed. With free acid density f and bound density b, mass action gives the binding rate a·f·(n − b) and the release rate km·b per volume; a is the binding rate constant and km the release rate constant. Half the sites are filled at equilibrium when f equals fh = km/a.

When few sites are filled, binding is linear in f with rate constant kp = a·n. In this regime, phi is the fraction of all acid that is free at time x, and p0 is its initial value. The variable x denotes time, not position. The quantities n, f, a, km, kp, fh, x and p0 are assumed positive.
-/

open Real

namespace ReversibleTrappingOfAcidByImmobile

/-- At the Langmuir bound density b = n·f/(km/a + f), the binding rate a·f·(n − b) equals the release rate km·b. -/
theorem langmuir_density_balances_binding_and_release (km n f a : ℝ) (hkm : 0 < km) (hn : 0 < n) (hf : 0 < f) (ha : 0 < a) :
    a * f * (n - n * f / (km / a + f)) = km * n * f / (km / a + f) := by
  field_simp
  ring

/-- The free fraction phi = km/(kp + km) + (p0 − km/(kp + km))·exp(−(kp + km)·x) satisfies the rate equation d(phi)/dx = −kp·phi + km·(1 − phi) at every time x > 0. -/
theorem exponential_free_fraction_solves_rate_equation (kp km x p0 phi : ℝ) (hkp : 0 < kp) (hkm : 0 < km) (hx : 0 < x) (hp0 : 0 < p0)
    (ephi : phi = km / (kp + km) + (p0 - km / (kp + km)) * exp ((-(kp + km)) * x)) :
    deriv (fun x ↦ km / (kp + km) + (p0 - km / (kp + km)) * exp ((-(kp + km)) * x)) x = (-kp) * phi + km * (1 - phi) := by
  subst ephi
  have hder : HasDerivAt (fun x ↦ km / (kp + km) + (p0 - km / (kp + km)) * exp ((-(kp + km)) * x)) _ x :=
    (((hasDerivAt_id' _).const_mul (-(kp + km))).exp.const_mul (p0 - km / (kp + km))).const_add (km / (kp + km))
  rw [hder.deriv]
  field_simp
  ring

/-- The derivative of the equilibrium bound density n·f/(fh + f) with respect to the free density f is (n/fh)/(1 + f/fh)². -/
theorem slope_of_langmuir_isotherm (n f fh : ℝ) (hn : 0 < n) (hf : 0 < f) (hfh : 0 < fh) :
    deriv (fun f ↦ n * f / (fh + f)) f = n / fh / (1 + f / fh) ^ 2 := by
  have hder : HasDerivAt (fun f ↦ n * f / (fh + f)) _ f :=
    ((hasDerivAt_id' _).const_mul n).fun_div ((hasDerivAt_id' _).const_add fh) (by positivity)
  rw [hder.deriv]
  field_simp
  ring

end ReversibleTrappingOfAcidByImmobile
